import Mathlib

/-!
# Logical effort of a four-input NAND2–NOR2 AND tree

A four-input AND is built by feeding two NAND2 gates into one NOR2. Its inputs p, q, r, s are real variables standing for logic values 0 or 1, with NAND(x, y) = 1 − xy and NOR(x, y) = (1 − x)(1 − y).

The number u > 0 is the ratio of p-type to n-type transistor on-resistance at equal width. Resistance varies inversely with width, gate capacitance is proportional to width for both types, series resistances add, and in the worst case one parallel transistor conducts. A gate's logical effort is its capacitance per input divided by that of an inverter, both sized for the same worst-case pull-up and pull-down resistance. The resulting efforts, gA = (2 + u)/(1 + u) for NAND2 and gB = (1 + 2u)/(1 + u) for NOR2, are taken as hypotheses. The tree's path logical effort is gA·gB.
-/

open Real

namespace LogicalEffortOfAFourInput

/-- With the gates written as polynomials, the NOR of NAND(p, q) and NAND(r, s) equals the product pqrs, which for logic values 0 and 1 is the AND of the four inputs. -/
theorem nor_of_two_nands_eq_four_input_and (p q r s : ℝ) :
    (1 - (1 - p * q)) * (1 - (1 - r * s)) = p * q * r * s := by
  ring

/-- The path logical effort gA·gB through one NAND2 and one NOR2 equals 2 + u/(1 + u)². -/
theorem nand_nor_path_effort_eq_two_plus_excess (u gA gB : ℝ) (hu : 0 < u) (egA : gA = (2 + u) / (1 + u))
    (egB : gB = (1 + 2 * u) / (1 + u)) :
    gA * gB = 2 + u / (1 + u) ^ 2 := by
  subst egB egA
  field_simp
  ring

/-- For u > 0, subtracting u/(1 + u)², the excess of the path logical effort over 2, from 1/4 gives (1 − u)²/[4(1 + u)²]. -/
theorem quarter_minus_effort_excess_eq_ratio_of_squares (u : ℝ) (hu : 0 < u) :
    1 / 4 - u / (1 + u) ^ 2 = (1 - u) ^ 2 / (4 * (1 + u) ^ 2) := by
  field_simp
  ring

end LogicalEffortOfAFourInput
